import Mathlib

/-!
# Quasiparticle lifetime, noise and responsivity of a pair-breaking detector

A superconductor of volume v and energy gap D holds n quasiparticles (n ≫ 1, treated as a real number). They are generated thermally at the rate g, in quasiparticles per second, and lost by pairwise recombination with coefficient k; the released phonons break no further pairs. A weak absorbed power P, with pair-breaking efficiency y, adds quasiparticles at the rate yP/D. The premise is the rate equation dn/dt = g − kn²/v + yP/D, whose steady state is n = √(v(g + yP/D)/k). The small-signal lifetime is τ = v/(2kn). Generation and recombination are taken as independent Poisson streams with steps ±2, each with event rate kn²/(2v) in the thermal steady state. A stream with step s and event rate r has one-sided spectral density 2rs². The quantities n, k, v, g, D and y are positive.
-/

open Real

namespace QuasiparticleLifetimeNoiseAndResponsivityOf

/-- Minus the derivative of the net rate g − kn²/v with respect to n is 2kn/v. This small-signal relaxation rate, 1/τ, is twice the loss rate per quasiparticle kn/v. -/
theorem relaxation_rate_eq_twice_loss_rate_per_quasiparticle (n k v g : ℝ) (hn : 0 < n) (hk : 0 < k) (hv : 0 < v) (hg : 0 < g) :
    -deriv (fun n ↦ g - k * n ^ 2 / v) n = 2 * k * n / v := by
  have hder : HasDerivAt (fun n ↦ g - k * n ^ 2 / v) _ n :=
    ((((hasDerivAt_id' _).fun_pow 2).const_mul k).div_const v).const_sub g
  rw [hder.deriv]
  ring

/-- The one-sided spectral density of the random force on n, written as 2 times the squared step 4 times the combined generation and recombination event rate 2·kn²/(2v), equals 4n/τ with τ = v/(2kn). -/
theorem random_force_density_eq_four_number_div_lifetime (n k v : ℝ) (hn : 0 < n) (hk : 0 < k) (hv : 0 < v) :
    2 * 4 * (2 * k * n ^ 2 / (2 * v)) = 4 * n / (v / (2 * k * n)) := by
  field_simp

/-- The derivative of the steady-state quasiparticle number with respect to the absorbed power P, at P = 0, equals yτ/D. Here τ = v/(2kn) is the lifetime at the thermal number n = √(vg/k). -/
theorem static_responsivity_eq_efficiency_mul_lifetime_div_gap (k v g D y : ℝ) (hk : 0 < k) (hv : 0 < v) (hg : 0 < g) (hD : 0 < D) (hy : 0 < y) :
    deriv (fun P ↦ √(v * (g + y * P / D) / k)) 0 = y / D * v / (2 * k * √(v * g / k)) := by
  have hder : HasDerivAt (fun P ↦ √(v * (g + y * P / D) / k)) _ 0 :=
    ((((((hasDerivAt_id' _).const_mul y).div_const D).const_add g).const_mul v).div_const k).sqrt (by positivity)
  rw [hder.deriv]
  ring

end QuasiparticleLifetimeNoiseAndResponsivityOf
